import Mathlib

/-!
# Kramers oscillator strengths from the harmonics of a Kepler orbit

An electron (mass mel) orbits a fixed nucleus of charge number Zs nonrelativistically, with potential energy −kap/r; al is the fine-structure constant, hb is ħ, cl the speed of light. Level n has energy −chis/n² and n² equally populated states, represented for large n by Kepler ellipses with semimajor axis an and angular frequency Om. Level n+s has orbital angular frequency Omp; wl is the angular frequency of the line between these levels, w that of any line. Pav is the level-averaged Larmor power in harmonic s; JJ stands for the Bessel product Jₛ(s)Jₛ′(s). For s ≪ n, Pav is identified with photon energy times spontaneous emission rate; Einstein's relation gives the absorption oscillator strength. For large jumps, perihelion passages are assumed to occur at the initial level's rate, each radiating energy Ss per unit angular frequency, summed over angular momentum states. fK is Kramers' oscillator strength.
-/

open Real

namespace KramersOscillatorStrengthsFromTheHarmonics

/-- The energy −kap/(2·an) of a Kepler ellipse with semimajor axis an = n²·hb²/(mel·kap) equals the level energy −chis/n². -/
theorem kepler_energy_eq_level_energy (n Zs al hb mel cl kap an chis : ℝ) (hn : 0 < n) (hZs : 0 < Zs) (hal : 0 < al)
    (hhb : 0 < hb) (hmel : 0 < mel) (hcl : 0 < cl) (ekap : kap = Zs * al * hb * cl)
    (ean : an = n ^ 2 * hb ^ 2 / (mel * kap)) (echis : chis = mel * kap ^ 2 / (2 * hb ^ 2)) :
    (-kap) / (2 * an) = (-chis) / n ^ 2 := by
  subst echis ean ekap
  field_simp

/-- The angular frequency Om = 2·chis/(hb·n³) and the semimajor axis an of level n satisfy Kepler's third law, Om²·an³ = kap/mel. -/
theorem level_orbit_obeys_kepler_third_law (n Zs al hb mel cl kap chis Om an : ℝ) (hn : 0 < n) (hZs : 0 < Zs) (hal : 0 < al)
    (hhb : 0 < hb) (hmel : 0 < mel) (hcl : 0 < cl) (ekap : kap = Zs * al * hb * cl)
    (echis : chis = mel * kap ^ 2 / (2 * hb ^ 2)) (eOm : Om = 2 * chis / (hb * n ^ 3))
    (ean : an = n ^ 2 * hb ^ 2 / (mel * kap)) :
    Om ^ 2 * an ^ 3 = kap / mel := by
  subst ean eOm echis ekap
  field_simp

/-- For the orbit of level n, the electron mass times the angular frequency times the squared semimajor axis equals n·hb. -/
theorem mass_mul_frequency_mul_axis_sq_eq_n_hbar (n Zs al hb mel cl kap chis Om an : ℝ) (hn : 0 < n) (hZs : 0 < Zs) (hal : 0 < al)
    (hhb : 0 < hb) (hmel : 0 < mel) (hcl : 0 < cl) (ekap : kap = Zs * al * hb * cl)
    (echis : chis = mel * kap ^ 2 / (2 * hb ^ 2)) (eOm : Om = 2 * chis / (hb * n ^ 3))
    (ean : an = n ^ 2 * hb ^ 2 / (mel * kap)) :
    mel * Om * an ^ 2 = n * hb := by
  subst ean eOm echis ekap
  field_simp

/-- For the orbit of level n, the angular frequency times the semimajor axis equals the speed Zs·al·cl/n. -/
theorem frequency_mul_axis_eq_z_alpha_c_div_n (n Zs al hb mel cl kap chis Om an : ℝ) (hn : 0 < n) (hZs : 0 < Zs) (hal : 0 < al)
    (hhb : 0 < hb) (hmel : 0 < mel) (hcl : 0 < cl) (ekap : kap = Zs * al * hb * cl)
    (echis : chis = mel * kap ^ 2 / (2 * hb ^ 2)) (eOm : Om = 2 * chis / (hb * n ^ 3))
    (ean : an = n ^ 2 * hb ^ 2 / (mel * kap)) :
    Om * an = Zs * al * cl / n := by
  subst ean eOm echis ekap
  field_simp

/-- The derivative of the level energy −chis/n² with respect to n, treated as continuous, equals hb times the orbital angular frequency Om. -/
theorem level_energy_deriv_eq_hbar_mul_orbital_frequency (n Zs al hb mel cl kap chis Om : ℝ) (hn : 0 < n) (hZs : 0 < Zs) (hal : 0 < al)
    (hhb : 0 < hb) (hmel : 0 < mel) (hcl : 0 < cl) (ekap : kap = Zs * al * hb * cl)
    (echis : chis = mel * kap ^ 2 / (2 * hb ^ 2)) (eOm : Om = 2 * chis / (hb * n ^ 3)) :
    deriv (fun n ↦ (-(mel * (Zs * al * hb * cl) ^ 2 / (2 * hb ^ 2))) / n ^ 2) n = hb * Om := by
  subst eOm echis ekap
  have hder : HasDerivAt (fun n ↦ (-(mel * (Zs * al * hb * cl) ^ 2 / (2 * hb ^ 2))) / n ^ 2) _ n :=
    (hasDerivAt_const _ (-(mel * (Zs * al * hb * cl) ^ 2 / (2 * hb ^ 2)))).fun_div ((hasDerivAt_id' _).fun_pow 2) (by positivity)
  rw [hder.deriv]
  field_simp
  ring

/-- The time-averaged Larmor power of an oscillation with amplitude 2·an/s and angular frequency s·Om, multiplied by the eccentricity-averaged Bessel factor, taken as (2/s)·JJ, equals Pav = 8·al·hb·Om⁴·an²·s·JJ/(3·cl²). -/
theorem mean_harmonic_power_from_larmor_factors (n s Zs al hb mel cl JJ kap chis Om an Pav : ℝ) (hn : 0 < n) (hs : 0 < s) (hZs : 0 < Zs)
    (hal : 0 < al) (hhb : 0 < hb) (hmel : 0 < mel) (hcl : 0 < cl) (hJJ : 0 < JJ)
    (ekap : kap = Zs * al * hb * cl) (echis : chis = mel * kap ^ 2 / (2 * hb ^ 2))
    (eOm : Om = 2 * chis / (hb * n ^ 3)) (ean : an = n ^ 2 * hb ^ 2 / (mel * kap))
    (ePav : Pav = 8 * al * hb / (3 * cl ^ 2) * Om ^ 4 * an ^ 2 * s * JJ) :
    2 * al * hb / (3 * cl ^ 2) * (s * Om) ^ 4 * (2 * an / s) ^ 2 / 2 * (2 / s) * JJ = Pav := by
  subst ePav ean eOm echis ekap
  field_simp
  ring

/-- The product of the factor w²/(π²·cl²) in Einstein's relation and the integrated cross section per unit oscillator strength, 2π²·al·hb/mel, has the reciprocal mel·cl²/(2·al·hb·w²). -/
theorem emission_rate_to_oscillator_strength_factor (w al hb mel cl : ℝ) (hw : 0 < w) (hal : 0 < al) (hhb : 0 < hb) (hmel : 0 < mel)
    (hcl : 0 < cl) :
    1 / (w ^ 2 / (π ^ 2 * cl ^ 2) * 2 * π ^ 2 * al * hb / mel) = mel * cl ^ 2 / (2 * al * hb * w ^ 2) := by
  field_simp

/-- The emission rate Pav/(hb·s·Om), converted to an oscillator strength at angular frequency s·Om with the ratio of level weights set to 1, gives 4·n·JJ/(3·s²). -/
theorem oscillator_strength_from_harmonic_power (n s Zs al hb mel cl JJ kap chis Om an Pav : ℝ) (hn : 0 < n) (hs : 0 < s) (hZs : 0 < Zs)
    (hal : 0 < al) (hhb : 0 < hb) (hmel : 0 < mel) (hcl : 0 < cl) (hJJ : 0 < JJ)
    (ekap : kap = Zs * al * hb * cl) (echis : chis = mel * kap ^ 2 / (2 * hb ^ 2))
    (eOm : Om = 2 * chis / (hb * n ^ 3)) (ean : an = n ^ 2 * hb ^ 2 / (mel * kap))
    (ePav : Pav = 8 * al * hb / (3 * cl ^ 2) * Om ^ 4 * an ^ 2 * s * JJ) :
    mel * cl ^ 2 / (2 * al * hb * (s * Om) ^ 2) * Pav / (hb * s * Om) = 4 * n * JJ / (3 * s ^ 2) := by
  subst ePav ean eOm echis ekap
  field_simp
  ring

/-- With the Bessel product replaced by its large-s form 1/(√3·π·s), n² times the mean power in harmonic s equals the product of the passage rate Om/(2π), the spectrum per passage Ss = 16·Zs²·al³·hb/(3√3) and the harmonic spacing Om. -/
theorem summed_high_harmonic_power_factorizes (n s Zs al hb mel cl kap chis Om Ss : ℝ) (hn : 0 < n) (hs : 0 < s) (hZs : 0 < Zs)
    (hal : 0 < al) (hhb : 0 < hb) (hmel : 0 < mel) (hcl : 0 < cl)
    (ekap : kap = Zs * al * hb * cl) (echis : chis = mel * kap ^ 2 / (2 * hb ^ 2))
    (eOm : Om = 2 * chis / (hb * n ^ 3)) (eSs : Ss = 16 * Zs ^ 2 * al ^ 3 * hb / (3 * √3)) :
    n ^ 2 * (8 * al * hb / (3 * cl ^ 2) * (2 * (mel * (Zs * al * hb * cl) ^ 2 / (2 * hb ^ 2)) / (hb * n ^ 3)) ^ 4 * (n ^ 2 * hb ^ 2 / (mel * (Zs * al * hb * cl))) ^ 2 * s * (1 / (√3 * π * s))) = Om / (2 * π) * Ss * Om := by
  subst eSs eOm echis ekap
  field_simp
  ring

/-- Take the line power, summed over upper states, to be the upper level's passage rate Omp/(2π) times Ss times the lower level's bandwidth Om. Dividing it by the photon energy hb·wl and multiplying by the Einstein factor mel·cl²/(2·al·hb·wl²·n²) gives Kramers' expression fK = 32/(3√3·π) · n⁻⁵·(n+s)⁻³·(1/n² − 1/(n+s)²)⁻³. -/
theorem kramers_formula_from_spectrum_per_passage (n s Zs al hb mel cl kap chis Om Omp Ss fK wl : ℝ) (hn : 0 < n) (hs : 0 < s)
    (hZs : 0 < Zs) (hal : 0 < al) (hhb : 0 < hb) (hmel : 0 < mel) (hcl : 0 < cl)
    (hne : n ^ 5 * (n + s) ^ 3 * (1 / n ^ 2 - 1 / (n + s) ^ 2) ^ 3 ≠ 0) (hne1 : hb * wl ≠ 0)
    (hne2 : 2 * al * hb * wl ^ 2 * n ^ 2 ≠ 0) (ekap : kap = Zs * al * hb * cl)
    (echis : chis = mel * kap ^ 2 / (2 * hb ^ 2)) (eOm : Om = 2 * chis / (hb * n ^ 3))
    (eOmp : Omp = 2 * chis / (hb * (n + s) ^ 3))
    (eSs : Ss = 16 * Zs ^ 2 * al ^ 3 * hb / (3 * √3))
    (efK : fK = 32 / (3 * √3 * π) / (n ^ 5 * (n + s) ^ 3 * (1 / n ^ 2 - 1 / (n + s) ^ 2) ^ 3))
    (ewl : wl = chis * (1 / n ^ 2 - 1 / (n + s) ^ 2) / hb) :
    mel * cl ^ 2 / (2 * al * hb * wl ^ 2 * n ^ 2) * (Omp / (2 * π) * Ss * Om) / (hb * wl) = fK := by
  subst ewl efK eSs eOmp eOm echis ekap
  field_simp
  ring

/-- The frequency of the line between levels n and n+s, divided by the orbital frequency of level n, equals n·s·(2n+s)/(2·(n+s)²). -/
theorem line_to_orbital_frequency_ratio (n s Zs al hb mel cl kap chis Om wl : ℝ) (hn : 0 < n) (hs : 0 < s) (hZs : 0 < Zs)
    (hal : 0 < al) (hhb : 0 < hb) (hmel : 0 < mel) (hcl : 0 < cl)
    (ekap : kap = Zs * al * hb * cl) (echis : chis = mel * kap ^ 2 / (2 * hb ^ 2))
    (eOm : Om = 2 * chis / (hb * n ^ 3))
    (ewl : wl = chis * (1 / n ^ 2 - 1 / (n + s) ^ 2) / hb) :
    wl / Om = n * s * (2 * n + s) / (2 * (n + s) ^ 2) := by
  subst ewl eOm echis ekap
  field_simp
  ring

/-- Kramers' oscillator strength divided by the spacing hb·Omp of the upper levels equals 16/(3√3·π) · chis²/(n⁵·(hb·wl)³). -/
theorem kramers_oscillator_strength_per_unit_energy (n s Zs al hb mel cl kap chis Omp fK wl : ℝ) (hn : 0 < n) (hs : 0 < s) (hZs : 0 < Zs)
    (hal : 0 < al) (hhb : 0 < hb) (hmel : 0 < mel) (hcl : 0 < cl)
    (hne : n ^ 5 * (n + s) ^ 3 * (1 / n ^ 2 - 1 / (n + s) ^ 2) ^ 3 ≠ 0)
    (hne1 : n ^ 5 * (hb * wl) ^ 3 ≠ 0) (ekap : kap = Zs * al * hb * cl)
    (echis : chis = mel * kap ^ 2 / (2 * hb ^ 2))
    (eOmp : Omp = 2 * chis / (hb * (n + s) ^ 3))
    (efK : fK = 32 / (3 * √3 * π) / (n ^ 5 * (n + s) ^ 3 * (1 / n ^ 2 - 1 / (n + s) ^ 2) ^ 3))
    (ewl : wl = chis * (1 / n ^ 2 - 1 / (n + s) ^ 2) / hb) :
    fK / (hb * Omp) = 16 / (3 * √3 * π) * chis ^ 2 / (n ^ 5 * (hb * wl) ^ 3) := by
  subst ewl efK eOmp echis ekap
  field_simp
  ring

end KramersOscillatorStrengthsFromTheHarmonics
